import Mathlib

/-!
# Photon emission and absorption in a semiconductor with split quasi-Fermi levels

Electrons in the conduction and valence bands of a semiconductor follow Fermi distributions with separate quasi-Fermi levels; phonons are in equilibrium at the same temperature T.

In units of k_B·T, ec and ev are the electron energies in the two bands, mc and mv the respective quasi-Fermi levels, and om the phonon energy. The occupations are fc, fv and np (phonons). x is the photon energy minus the quasi-Fermi level splitting, divided by k_B·T. A is the absorption rate of a photon mode per photon, and A·exp(−x) its spontaneous emission rate.

E1 is the photon energy, nn = n0 + n1·E1² the refractive index with constants n0 and n1, kk the wave number, hp Planck's constant h, and cl the vacuum speed of light. al is the net absorption coefficient, s the path length along a ray that starts without photons, and Ns the stationary photon occupation.
-/

open Real

namespace PhotonEmissionAndAbsorptionInA

/-- For an upward transition that emits a phonon and its reverse, which absorbs one, the ratio of the downward to the upward occupation factors of electrons and phonons is exp(−(ec − ev + om − (mc − mv))). -/
theorem phonon_assisted_downward_upward_occupation_ratio (ec ev mc mv om fc fv np : ℝ) (hom : 0 < om) (hne : exp om - 1 ≠ 0)
    (hne1 : (np + 1) * fv * (1 - fc) ≠ 0) (efc : fc = 1 / (exp (ec - mc) + 1))
    (efv : fv = 1 / (exp (ev - mv) + 1)) (enp : np = 1 / (exp om - 1)) :
    np * fc * (1 - fv) / ((np + 1) * fv * (1 - fc)) = exp (-(ec - ev + om - (mc - mv))) := by
  subst enp efv efc
  simp only [Real.exp_add, Real.exp_sub, Real.exp_neg]
  field_simp
  ring

/-- At the photon occupation 1/(exp(x) − 1) with x > 0, the total rate of spontaneous and stimulated emission into the mode equals the absorption rate. -/
theorem emission_balances_absorption_at_bose_occupation (x A : ℝ) (hx : 0 < x) (hA : 0 < A) (hne : exp x - 1 ≠ 0) :
    A * exp (-x) * (1 / (exp x - 1) + 1) = A / (exp x - 1) := by
  simp only [Real.exp_add, Real.exp_sub, Real.exp_neg]
  field_simp
  ring

/-- For the refractive index n0 + n1·E1², the density of photon modes per unit volume and photon energy, multiplied by the group velocity, equals 8π·nn²·E1²/(hp³·cl²). -/
theorem mode_density_times_group_velocity (E1 n0 n1 hp cl nn kk : ℝ) (hE1 : 0 < E1) (hn0 : 0 < n0) (hn1 : 0 < n1) (hhp : 0 < hp)
    (hcl : 0 < cl) (hne : nn + E1 * deriv (fun E1 ↦ n0 + n1 * E1 ^ 2) E1 ≠ 0)
    (enn : nn = n0 + n1 * E1 ^ 2) (ekk : kk = 2 * π * nn * E1 / (hp * cl)) :
    kk ^ 2 / π ^ 2 * deriv (fun E1 ↦ 2 * π * (n0 + n1 * E1 ^ 2) * E1 / (hp * cl)) E1 * cl / (nn + E1 * deriv (fun E1 ↦ n0 + n1 * E1 ^ 2) E1) = 8 * π * nn ^ 2 * E1 ^ 2 / (hp ^ 3 * cl ^ 2) := by
  subst ekk enn
  have hder1 : HasDerivAt (fun E1 ↦ 2 * π * (n0 + n1 * E1 ^ 2) * E1 / (hp * cl)) _ E1 :=
    ((((((hasDerivAt_id' _).fun_pow 2).const_mul n1).const_add n0).const_mul (2 * π)).fun_mul (hasDerivAt_id' _)).div_const (hp * cl)
  have hder2 : HasDerivAt (fun E1 ↦ n0 + n1 * E1 ^ 2) _ E1 :=
    (((hasDerivAt_id' _).fun_pow 2).const_mul n1).const_add n0
  rw [hder1.deriv, hder2.deriv]
  field_simp
  ring

/-- The photon occupation Ns·(1 − exp(−al·s)) grows with path length s at a rate equal to al times the amount by which it falls short of the stationary value Ns. -/
theorem ray_occupation_satisfies_transport_equation (al s Ns : ℝ) (hal : 0 < al) (hs : 0 < s) (hNs : 0 < Ns) :
    deriv (fun s ↦ Ns * (1 - exp ((-al) * s))) s = al * (Ns - Ns * (1 - exp ((-al) * s))) := by
  have hder : HasDerivAt (fun s ↦ Ns * (1 - exp ((-al) * s))) _ s :=
    (((hasDerivAt_id' _).const_mul (-al)).exp.const_sub 1).const_mul Ns
  rw [hder.deriv]
  ring

end PhotonEmissionAndAbsorptionInA
